import Mathlib

/-!
# Response of silicon iodide disproportionation to pressure and temperature

Silicon reacts with its tetraiodide in the equilibrium SiI₄(g) + Si(s) ⇌ 2 SiI₂(g). The gas is ideal and consists of SiI₄ and SiI₂ only, the solid silicon is pure, and no iodine is lost. Mass action then gives the converted fraction of the original SiI₄ as α = √(k / (k + 4 * p)), where k is the equilibrium constant and p is the total pressure divided by the standard pressure of 1 bar.

Where temperature enters, k is replaced by exp (ss - hh / t). Here t is the absolute temperature, ss is ΔS°/R and hh is ΔH°/R, with the reaction entropy ΔS° and reaction enthalpy ΔH° per mole of SiI₄ converted, both taken as independent of temperature and positive. R is the gas constant.
-/

open Real

namespace ResponseOfSiliconIodideDisproportionationTo

/-- At fixed pressure, the derivative of the converted fraction α with respect to the logarithm of the equilibrium constant is α(1 − α²)/2. -/
theorem conversion_slope_in_log_equilibrium_constant (k p : ℝ) (hk : 0 < k) (hp : 0 < p) :
    k * deriv (fun k ↦ √(k / (k + 4 * p))) k = √(k / (k + 4 * p)) * (1 - k / (k + 4 * p)) / 2 := by
  have hder : HasDerivAt (fun k ↦ √(k / (k + 4 * p))) _ k :=
    ((hasDerivAt_id' _).fun_div ((hasDerivAt_id' _).add_const (4 * p)) (by positivity)).sqrt (by positivity)
  rw [hder.deriv]
  grind

/-- At a fixed equilibrium constant, the derivative of the converted fraction α with respect to the logarithm of the total pressure is −α(1 − α²)/2. -/
theorem conversion_slope_in_log_pressure (k p : ℝ) (hk : 0 < k) (hp : 0 < p) :
    p * deriv (fun p ↦ √(k / (k + 4 * p))) p = (-√(k / (k + 4 * p))) * (1 - k / (k + 4 * p)) / 2 := by
  have hder : HasDerivAt (fun p ↦ √(k / (k + 4 * p))) _ p :=
    ((hasDerivAt_const _ k).fun_div (((hasDerivAt_id' _).const_mul 4).const_add k) (by positivity)).sqrt (by positivity)
  rw [hder.deriv]
  grind

/-- At fixed pressure, the derivative of the converted fraction α with respect to the temperature T is α(1 − α²)/2 times ΔH°/(RT²). -/
theorem conversion_slope_in_temperature (p ss hh t : ℝ) (hp : 0 < p) (hss : 0 < ss) (hhh : 0 < hh) (ht : 0 < t) :
    deriv (fun t ↦ √(exp (ss - hh / t) / (exp (ss - hh / t) + 4 * p))) t = √(exp (ss - hh / t) / (exp (ss - hh / t) + 4 * p)) * (1 - exp (ss - hh / t) / (exp (ss - hh / t) + 4 * p)) / 2 * hh / t ^ 2 := by
  have hder : HasDerivAt (fun t ↦ √(exp (ss - hh / t) / (exp (ss - hh / t) + 4 * p))) _ t :=
    ((((hasDerivAt_const _ hh).fun_div (hasDerivAt_id' _) (by positivity)).const_sub ss).exp.fun_div ((((hasDerivAt_const _ hh).fun_div (hasDerivAt_id' _) (by positivity)).const_sub ss).exp.add_const (4 * p)) (by positivity)).sqrt (by positivity)
  rw [hder.deriv]
  grind

end ResponseOfSiliconIodideDisproportionationTo
